import Mathlib

/-!
# Contrast of a self-referencing interferometer with unequal diffraction orders

A monochromatic plane wave falls at normal incidence on a periodic mark. The optics pass only the diffraction orders +n and −n, with equal transmission. An interferometer adds the scalar image field and its copy rotated by half a turn, with equal factors of 1. The signal is the mean intensity over a whole number of periods. As the mark is scanned, the signal varies between a maximum and a minimum, and the contrast is their difference divided by their sum.

In the first theorem, p and w are the magnitudes of the complex amplitudes of the orders +n and −n; the maximum signal is 2(p + w)² and the minimum is 2(p − w)², and the common factor 2 is cancelled. In the second theorem, p is instead the ratio of the magnitude of order −n to that of order +n, the square root of the intensity ratio, and the contrast is 2p/(1 + p²).
-/

open Real

namespace ContrastOfASelfReferencingInterferometer

/-- The difference of the maximum and minimum signals divided by their sum equals 2pw/(p² + w²), where p and w are the amplitude magnitudes of the two orders. -/
theorem contrast_from_signal_extrema (p w : ℝ) (hp : 0 < p) (hw : 0 < w) (hne : (p + w) ^ 2 + (p - w) ^ 2 ≠ 0) :
    ((p + w) ^ 2 - (p - w) ^ 2) / ((p + w) ^ 2 + (p - w) ^ 2) = 2 * p * w / (p ^ 2 + w ^ 2) := by
  field_simp
  ring

/-- For an amplitude ratio p between the two orders, the contrast 2p/(1 + p²) differs from 1 by (p − 1)²/(1 + p²). -/
theorem contrast_shortfall_from_amplitude_ratio (p : ℝ) (hp : 0 < p) :
    1 - 2 * p / (1 + p ^ 2) = (p - 1) ^ 2 / (1 + p ^ 2) := by
  field_simp
  ring

end ContrastOfASelfReferencingInterferometer
